import Mathlib

/-!
# A line coupled to a dummy-metal loop: loop current decay and impedance identities

An on-chip line with resistance Ra and self-inductance La is coupled, through mutual inductance Ma, to a closed, source-free metal loop with resistance ra and self-inductance la. The system is linear and magnetoquasistatic, and these five parameters are positive constants. Two results of the circuit equations are taken as premises. First, after the line current steps from zero to Ia at time zero, the loop current at time t is iloop = −(Ma·Ia/la)·exp(−t·ra/la). Second, the line's impedance at the Laplace variable sv, here real and positive, is Zs = Ra + sv·La − sv²·Ma²/(ra + sv·la). The loop's time constant is la/ra, and the line's inductance falls by Ma²/la between zero and infinite frequency. The variable x stands for ω·la/ra, with ω the angular frequency; the line's resistance exceeds Ra by ω·(Ma²/la)·x/(1 + x²).
-/

open Real

namespace ALineCoupledToADummy

/-- For t > 0, the exponentially decaying loop current that follows a positive step Ia in the line current satisfies the loop equation la·d(iloop)/dt = −ra·iloop. -/
theorem loop_current_satisfies_decay_equation (t ra la Ma Ia iloop : ℝ) (ht : 0 < t) (hra : 0 < ra) (hla : 0 < la) (hMa : 0 < Ma)
    (hIa : 0 < Ia) (eiloop : iloop = (-(Ma * Ia / la)) * exp ((-t) * ra / la)) :
    la * deriv (fun t ↦ (-(Ma * Ia / la)) * exp ((-t) * ra / la)) t = (-ra) * iloop := by
  subst eiloop
  have hder : HasDerivAt (fun t ↦ (-(Ma * Ia / la)) * exp ((-t) * ra / la)) _ t :=
    (((hasDerivAt_id' _).fun_neg.mul_const ra).div_const la).exp.const_mul (-(Ma * Ia / la))
  rw [hder.deriv]
  field_simp

/-- For real sv > 0, (Zs − Ra)/sv minus the high-frequency inductance La − Ma²/la equals the inductance fall Ma²/la divided by 1 + sv·la/ra. -/
theorem reduced_impedance_has_single_pole_form (sv Ra La ra la Ma Zs : ℝ) (hsv : 0 < sv) (hRa : 0 < Ra) (hLa : 0 < La) (hra : 0 < ra)
    (hla : 0 < la) (hMa : 0 < Ma)
    (eZs : Zs = Ra + sv * La - sv ^ 2 * Ma ^ 2 / (ra + sv * la)) :
    (Zs - Ra) / sv - (La - Ma ^ 2 / la) = Ma ^ 2 / la / (1 + sv * la / ra) := by
  subst eZs
  field_simp
  ring

/-- For x > 0, one half minus the factor x/(1 + x²) in the resistance rise equals (1 − x)²/(2(1 + x²)). -/
theorem resistance_rise_factor_gap_to_one_half (x : ℝ) (hx : 0 < x) :
    1 / 2 - x / (1 + x ^ 2) = (1 - x) ^ 2 / (2 * (1 + x ^ 2)) := by
  field_simp
  ring

end ALineCoupledToADummy
